import Mathlib

/-!
# Melting temperature of an amorphous solid from free-energy crossing

Crystal, amorphous solid and liquid of one substance are compared at fixed pressure. The amorphous solid keeps a fixed structure and is treated as a metastable phase. The molar enthalpy and entropy differences between the phases are taken as independent of temperature.

T is the temperature, Tm the melting temperature of the crystal and L its molar latent heat of melting. dH and dS are the molar enthalpy and entropy of the amorphous solid minus those of the crystal. Relative to the crystal, the molar Gibbs free energy is L·(1 − T/Tm) for the liquid and dH − T·dS for the amorphous solid. The melting temperature of the amorphous solid is the temperature at which these two are equal; it appears below as (L − dH)/(L/Tm − dS).
-/

open Real

namespace MeltingTemperatureOfAnAmorphousSolid

/-- The melting temperature of the crystal minus that of the amorphous solid equals the excess free energy of the amorphous solid over the crystal at Tm, divided by the entropy difference between liquid and amorphous solid. -/
theorem crystal_minus_amorphous_melting_temperature (Tm L dH dS : ℝ) (hTm : 0 < Tm) (hL : 0 < L) (hdH : 0 < dH) (hdS : 0 < dS)
    (hne : L / Tm - dS ≠ 0) :
    Tm - (L - dH) / (L / Tm - dS) = (dH - Tm * dS) / (L / Tm - dS) := by
  grind

/-- At the melting temperature of the amorphous solid, the molar free energy of the liquid relative to the crystal is L·(dH − Tm·dS)/(L − Tm·dS). -/
theorem liquid_free_energy_above_crystal_at_amorphous_melting_temperature (Tm L dH dS : ℝ) (hTm : 0 < Tm) (hL : 0 < L) (hdH : 0 < dH) (hdS : 0 < dS)
    (hne : L / Tm - dS ≠ 0) (hne1 : L - Tm * dS ≠ 0) :
    L * (1 - (L - dH) / (L / Tm - dS) / Tm) = L * (dH - Tm * dS) / (L - Tm * dS) := by
  field_simp
  ring

/-- The derivative of the amorphous melting temperature with respect to the excess entropy dS, at fixed L, Tm and dH, is (L − dH)/(L/Tm − dS)². -/
theorem deriv_amorphous_melting_temperature_wrt_excess_entropy (Tm L dH dS : ℝ) (hTm : 0 < Tm) (hL : 0 < L) (hdH : 0 < dH) (hdS : 0 < dS)
    (hne : L / Tm - dS ≠ 0) (hne1 : (L / Tm - dS) ^ 2 ≠ 0) :
    deriv (fun dS ↦ (L - dH) / (L / Tm - dS)) dS = (L - dH) / (L / Tm - dS) ^ 2 := by
  have hder : HasDerivAt (fun dS ↦ (L - dH) / (L / Tm - dS)) _ dS :=
    (hasDerivAt_const _ (L - dH)).fun_div ((hasDerivAt_id' _).const_sub (L / Tm)) hne
  rw [hder.deriv]
  ring

end MeltingTemperatureOfAnAmorphousSolid
